import Mathlib

/-!
# Transfer amplitudes and superposition error in local MP2 with overlapping virtual orbitals

Monomer A is treated in local MP2 with ghost functions of B. Orbitals i, j are occupied, a, c are canonical virtuals of A, and p is a ghost virtual overlapping them.

The orbital energies enter as xa = εa, xc = εc, xe = −(εi+εj). xS and xF are the overlap and Fock elements between c and p; xK = (ia|jc) and xP = (ia|jp) are Coulomb integrals; tb = −xK/(xa+xc+xe) is the isolated monomer's amplitude. The transfer excitation ij→ap is driven by G = xP+L, where L sums tb·(xF+(xa+xe)·xS) over c.

In the second theorem, xz is the coefficient of c mixed into p. In the third (one pair, one virtual per fragment), xz is the transfer amplitude on each of ap and pa, xG = G, and xD = εa+εp−2εi. All variables except tb are assumed positive.
-/

open Real

namespace TransferAmplitudesAndSuperpositionErrorIn

/-- The contribution of virtual orbital c to the coupling L equals an overlap term, −xK·xS, plus a Fock term, tb·(xF − xc·xS). -/
theorem monomer_coupling_splits_into_overlap_and_fock_terms (xa xc xe xS xF xK tb : ℝ) (hxa : 0 < xa) (hxc : 0 < xc) (hxe : 0 < xe) (hxS : 0 < xS)
    (hxF : 0 < xF) (hxK : 0 < xK) (etb : tb = (-xK) / (xa + xc + xe)) :
    tb * (xF + (xa + xe) * xS) = (-xK) * xS + tb * (xF - xc * xS) := by
  subst etb
  field_simp
  ring

/-- Mixing orbital c into the ghost orbital p with coefficient xz adds, to first order, xz·xK to xP, xz to xS and xz·xc to xF. These replacements leave unchanged the sum of xP and the contribution of c to L, which is the part of G they affect. -/
theorem driving_term_invariant_under_ghost_orbital_mixing (xa xc xe xS xF xK xP xz tb : ℝ) (hxa : 0 < xa) (hxc : 0 < xc) (hxe : 0 < xe)
    (hxS : 0 < xS) (hxF : 0 < xF) (hxK : 0 < xK) (hxP : 0 < xP) (hxz : 0 < xz)
    (etb : tb = (-xK) / (xa + xc + xe)) :
    xP + xz * xK + tb * (xF + xz * xc + (xa + xe) * (xS + xz)) = xP + tb * (xF + (xa + xe) * xS) := by
  subst etb
  field_simp
  ring

/-- For positive xz, xG and xD, the energy change 4·xG·xz + 2·xD·xz² due to the transfer amplitude xz equals −2·xG²/xD, the superposition error to second order in the overlap, plus the square term 2·xD·(xz + xG/xD)². -/
theorem transfer_energy_equals_second_order_error_plus_square (xz xD xG : ℝ) (hxz : 0 < xz) (hxD : 0 < xD) (hxG : 0 < xG) :
    4 * xG * xz + 2 * xD * xz ^ 2 = (-2) * xG ^ 2 / xD + 2 * xD * (xz + xG / xD) ^ 2 := by
  field_simp
  ring

end TransferAmplitudesAndSuperpositionErrorIn
